import Mathlib

/-!
# Low-temperature polaron mobility: FHIP and Kadanoff forms

Dilute carriers in a three-dimensional polar semiconductor occupy one isotropic parabolic band of mass m and scatter from one dispersionless LO phonon branch of frequency ω in a weak static field. The Fröhlich coupling is a, and b = ħω/(k_B·T) is the phonon energy over the thermal energy. The variational parameters v and w of the polaron are in units of ω, and Rr = (v² − w²)/(w²·v). Mobilities are in units of e/(m·ω), with e > 0 the elementary charge. The low-temperature asymptotic form of the Feynman–Hellwarth–Iddings–Platzman (FHIP) mobility, for large b at fixed w and fixed v > 1, is taken as 3/(4ab)·(w/v)³·exp(b + Rr), and Kadanoff's low-temperature mobility as 1/(2a)·(w/v)³·exp(b + Rr). With M = (v/w)², their common dressing factor (w/v)³·exp(Rr) is M^(−3/2)·exp((M − 1)/v).
-/

open Real

namespace LowTemperaturePolaronMobilityFhipAnd

/-- The low-temperature asymptotic form of the FHIP mobility equals 3/(2b) times Kadanoff's low-temperature mobility. -/
theorem fhip_low_temp_mobility_eq_kadanoff_mul (v w b a Rr : ℝ) (hv : 0 < v) (hw : 0 < w) (hb : 0 < b) (ha : 0 < a)
    (eRr : Rr = (v ^ 2 - w ^ 2) / (w ^ 2 * v)) :
    3 / (4 * a * b) * (w / v) ^ 3 * exp (b + Rr) = 3 / (2 * b) * (1 / (2 * a)) * (w / v) ^ 3 * exp (b + Rr) := by
  subst eRr
  ring

/-- The derivative of the logarithm of the dressing factor, −(3/2)·log M + (M − 1)/v, with respect to M at fixed v is −3/(2M) + 1/v. -/
theorem deriv_log_dressing_factor (v M : ℝ) (hv : 0 < v) (hM : 0 < M) :
    deriv (fun M ↦ (-3) * log M / 2 + (M - 1) / v) M = (-3) / (2 * M) + 1 / v := by
  have hder : HasDerivAt (fun M ↦ (-3) * log M / 2 + (M - 1) / v) _ M :=
    ((((hasDerivAt_id' _).log (by positivity)).const_mul (-3)).div_const 2).fun_add (((hasDerivAt_id' _).sub_const 1).div_const v)
  rw [hder.deriv]
  ring

end LowTemperaturePolaronMobilityFhipAnd
